import Mathlib

/-!
# Stresses of a misfitting via at depth, at the free surface and on its axis

A cylindrical via of radius a is bonded into a half-space with a traction-free surface; r is distance from the axis, z depth. Both are isotropic and linearly elastic, with Young's modulus Em, Poisson ratio nu and shear modulus mu. The via has uniform misfit strain em, here positive; p = Em·em/(1−nu). Tension is positive.

At large depth, axial strain vanishes and the radial displacement is taken as uin = Ac·r inside the via and uout = Ac·a²/r outside, with Ac = p/(4·mu); dvin, dvout are the corresponding dilatations and srin, srout the radial stresses. The surface radial displacements usin (inside) and usout (outside) are taken as 2(1−nu) times the deep ones.

A correction derived from a harmonic potential φ frees the surface of traction. On the axis, fzz = ∂²φ/∂z² is taken as −p(1−tax), where tax = z/√(a²+z²).
-/

open Real

namespace StressesOfAMisfittingViaAt

/-- Hooke's law with the misfit term, applied to the deep displacement inside the via, gives the uniform radial stress −p/2. -/
theorem deep_radial_stress_inside (nu r Em em p mu Ac uin dvin srin : ℝ) (hnu : 0 < nu) (hr : 0 < r) (hEm : 0 < Em)
    (hem : 0 < em) (hne : 1 - nu ≠ 0) (hne1 : 1 - 2 * nu ≠ 0) (ep : p = Em * em / (1 - nu))
    (emu : mu = Em / (2 * (1 + nu))) (eAc : Ac = p / (4 * mu)) (euin : uin = Ac * r)
    (edvin : dvin = deriv (fun r ↦ Em * em / (1 - nu) / (4 * (Em / (2 * (1 + nu)))) * r) r + uin / r)
    (esrin : srin = 2 * mu * (deriv (fun r ↦ Em * em / (1 - nu) / (4 * (Em / (2 * (1 + nu)))) * r) r + nu * dvin / (1 - 2 * nu)) - Em * em / (1 - 2 * nu)) :
    srin = (-p) / 2 := by
  subst esrin edvin euin eAc emu ep
  have hder : HasDerivAt (fun r ↦ Em * em / (1 - nu) / (4 * (Em / (2 * (1 + nu)))) * r) _ r :=
    (hasDerivAt_id' _).const_mul (Em * em / (1 - nu) / (4 * (Em / (2 * (1 + nu)))))
  rw [hder.deriv]
  field_simp
  ring

/-- Hooke's law applied to the deep displacement outside the via gives the radial stress −p·a²/(2r²). -/
theorem deep_radial_stress_outside (nu r a Em em p mu Ac uout dvout srout : ℝ) (hnu : 0 < nu) (hr : 0 < r) (ha : 0 < a)
    (hEm : 0 < Em) (hem : 0 < em) (hne : 1 - nu ≠ 0) (hne1 : 1 - 2 * nu ≠ 0)
    (ep : p = Em * em / (1 - nu)) (emu : mu = Em / (2 * (1 + nu))) (eAc : Ac = p / (4 * mu))
    (euout : uout = Ac * a ^ 2 / r)
    (edvout : dvout = deriv (fun r ↦ Em * em / (1 - nu) / (4 * (Em / (2 * (1 + nu)))) * a ^ 2 / r) r + uout / r)
    (esrout : srout = 2 * mu * (deriv (fun r ↦ Em * em / (1 - nu) / (4 * (Em / (2 * (1 + nu)))) * a ^ 2 / r) r + nu * dvout / (1 - 2 * nu))) :
    srout = (-p) * a ^ 2 / (2 * r ^ 2) := by
  subst esrout edvout euout eAc emu ep
  have hder : HasDerivAt (fun r ↦ Em * em / (1 - nu) / (4 * (Em / (2 * (1 + nu)))) * a ^ 2 / r) _ r :=
    (hasDerivAt_const _ (Em * em / (1 - nu) / (4 * (Em / (2 * (1 + nu)))) * a ^ 2)).fun_div (hasDerivAt_id' _) (by positivity)
  rw [hder.deriv]
  field_simp
  ring

/-- The deep radial stress of the substrate, evaluated at the interface r = a, equals the deep radial stress inside the via. -/
theorem deep_radial_stress_continuous_at_interface (nu r a Em em mu p Ac uin dvin srin : ℝ) (hnu : 0 < nu) (hr : 0 < r) (ha : 0 < a)
    (hEm : 0 < Em) (hem : 0 < em) (hne : 1 - nu ≠ 0) (hne1 : 1 - 2 * nu ≠ 0)
    (emu : mu = Em / (2 * (1 + nu))) (ep : p = Em * em / (1 - nu)) (eAc : Ac = p / (4 * mu))
    (euin : uin = Ac * r)
    (edvin : dvin = deriv (fun r ↦ Em * em / (1 - nu) / (4 * (Em / (2 * (1 + nu)))) * r) r + uin / r)
    (esrin : srin = 2 * mu * (deriv (fun r ↦ Em * em / (1 - nu) / (4 * (Em / (2 * (1 + nu)))) * r) r + nu * dvin / (1 - 2 * nu)) - Em * em / (1 - 2 * nu)) :
    2 * (Em / (2 * (1 + nu))) * (deriv (fun r ↦ Em * em / (1 - nu) / (4 * (Em / (2 * (1 + nu)))) * a ^ 2 / r) a + nu * (deriv (fun r ↦ Em * em / (1 - nu) / (4 * (Em / (2 * (1 + nu)))) * a ^ 2 / r) a + Em * em / (1 - nu) / (4 * (Em / (2 * (1 + nu)))) * a ^ 2 / a / a) / (1 - 2 * nu)) = srin := by
  subst esrin edvin euin eAc ep emu
  have hder1 : HasDerivAt (fun r ↦ Em * em / (1 - nu) / (4 * (Em / (2 * (1 + nu)))) * a ^ 2 / r) _ a :=
    (hasDerivAt_const _ (Em * em / (1 - nu) / (4 * (Em / (2 * (1 + nu)))) * a ^ 2)).fun_div (hasDerivAt_id' _) (by positivity)
  have hder2 : HasDerivAt (fun r ↦ Em * em / (1 - nu) / (4 * (Em / (2 * (1 + nu)))) * r) _ r :=
    (hasDerivAt_id' _).const_mul (Em * em / (1 - nu) / (4 * (Em / (2 * (1 + nu)))))
  rw [hder1.deriv, hder2.deriv]
  field_simp
  ring

/-- With zero axial strain, Hooke's law with the misfit term gives the deep axial stress −p inside the via. -/
theorem deep_axial_stress_inside (nu r Em em mu p Ac uin dvin : ℝ) (hnu : 0 < nu) (hr : 0 < r) (hEm : 0 < Em)
    (hem : 0 < em) (hne : 1 - nu ≠ 0) (hne1 : 1 - 2 * nu ≠ 0)
    (emu : mu = Em / (2 * (1 + nu))) (ep : p = Em * em / (1 - nu)) (eAc : Ac = p / (4 * mu))
    (euin : uin = Ac * r)
    (edvin : dvin = deriv (fun r ↦ Em * em / (1 - nu) / (4 * (Em / (2 * (1 + nu)))) * r) r + uin / r) :
    2 * mu * nu * dvin / (1 - 2 * nu) - Em * em / (1 - 2 * nu) = -p := by
  subst edvin euin eAc ep emu
  have hder : HasDerivAt (fun r ↦ Em * em / (1 - nu) / (4 * (Em / (2 * (1 + nu)))) * r) _ r :=
    (hasDerivAt_id' _).const_mul (Em * em / (1 - nu) / (4 * (Em / (2 * (1 + nu)))))
  rw [hder.deriv]
  field_simp
  ring

/-- Inside the via, the surface radial displacement, taken as 2(1−nu) times the deep one, equals (1+nu)·em·r. -/
theorem surface_displacement_inside (nu r Em em mu p Ac uin usin : ℝ) (hnu : 0 < nu) (hr : 0 < r) (hEm : 0 < Em)
    (hem : 0 < em) (hne : 1 - nu ≠ 0) (emu : mu = Em / (2 * (1 + nu)))
    (ep : p = Em * em / (1 - nu)) (eAc : Ac = p / (4 * mu)) (euin : uin = Ac * r)
    (eusin : usin = 2 * (1 - nu) * uin) :
    usin = (1 + nu) * em * r := by
  subst eusin euin eAc ep emu
  field_simp
  ring

/-- Outside the via, the surface radial displacement, taken as 2(1−nu) times the deep one, equals (1+nu)·em·a²/r. -/
theorem surface_displacement_outside (nu r a Em em mu p Ac uout usout : ℝ) (hnu : 0 < nu) (hr : 0 < r) (ha : 0 < a)
    (hEm : 0 < Em) (hem : 0 < em) (hne : 1 - nu ≠ 0) (emu : mu = Em / (2 * (1 + nu)))
    (ep : p = Em * em / (1 - nu)) (eAc : Ac = p / (4 * mu)) (euout : uout = Ac * a ^ 2 / r)
    (eusout : usout = 2 * (1 - nu) * uout) :
    usout = (1 + nu) * em * a ^ 2 / r := by
  subst eusout euout eAc ep emu
  field_simp
  ring

/-- Hooke's law for plane stress, applied to the surface displacement outside the via, gives the radial stress −Em·em·a²/r², which does not depend on nu. -/
theorem surface_radial_stress_outside (nu r a Em em mu p Ac uout usout : ℝ) (hnu : 0 < nu) (hr : 0 < r) (ha : 0 < a)
    (hEm : 0 < Em) (hem : 0 < em) (hne : 1 - nu ≠ 0) (hne1 : 1 - nu ^ 2 ≠ 0)
    (emu : mu = Em / (2 * (1 + nu))) (ep : p = Em * em / (1 - nu)) (eAc : Ac = p / (4 * mu))
    (euout : uout = Ac * a ^ 2 / r) (eusout : usout = 2 * (1 - nu) * uout) :
    Em / (1 - nu ^ 2) * (deriv (fun r ↦ 2 * (1 - nu) * (Em * em / (1 - nu) / (4 * (Em / (2 * (1 + nu)))) * a ^ 2 / r)) r + nu * usout / r) = (-Em) * em * a ^ 2 / r ^ 2 := by
  subst eusout euout eAc ep emu
  have hder : HasDerivAt (fun r ↦ 2 * (1 - nu) * (Em * em / (1 - nu) / (4 * (Em / (2 * (1 + nu)))) * a ^ 2 / r)) _ r :=
    ((hasDerivAt_const _ (Em * em / (1 - nu) / (4 * (Em / (2 * (1 + nu)))) * a ^ 2)).fun_div (hasDerivAt_id' _) (by positivity)).const_mul (2 * (1 - nu))
  rw [hder.deriv]
  field_simp
  ring

/-- Hooke's law for plane stress, applied to the surface displacement outside the via, gives the hoop stress +Em·em·a²/r². -/
theorem surface_hoop_stress_outside (nu r a Em em mu p Ac uout usout : ℝ) (hnu : 0 < nu) (hr : 0 < r) (ha : 0 < a)
    (hEm : 0 < Em) (hem : 0 < em) (hne : 1 - nu ≠ 0) (hne1 : 1 - nu ^ 2 ≠ 0)
    (emu : mu = Em / (2 * (1 + nu))) (ep : p = Em * em / (1 - nu)) (eAc : Ac = p / (4 * mu))
    (euout : uout = Ac * a ^ 2 / r) (eusout : usout = 2 * (1 - nu) * uout) :
    Em / (1 - nu ^ 2) * (usout / r + nu * deriv (fun r ↦ 2 * (1 - nu) * (Em * em / (1 - nu) / (4 * (Em / (2 * (1 + nu)))) * a ^ 2 / r)) r) = Em * em * a ^ 2 / r ^ 2 := by
  subst eusout euout eAc ep emu
  have hder : HasDerivAt (fun r ↦ 2 * (1 - nu) * (Em * em / (1 - nu) / (4 * (Em / (2 * (1 + nu)))) * a ^ 2 / r)) _ r :=
    ((hasDerivAt_const _ (Em * em / (1 - nu) / (4 * (Em / (2 * (1 + nu)))) * a ^ 2)).fun_div (hasDerivAt_id' _) (by positivity)).const_mul (2 * (1 - nu))
  rw [hder.deriv]
  field_simp
  ring

/-- Hooke's law for plane stress, applied to the surface strains inside the via less the misfit em, gives the uniform radial stress +nu·Em·em/(1−nu). -/
theorem surface_radial_stress_inside (nu r Em em mu p Ac uin usin : ℝ) (hnu : 0 < nu) (hr : 0 < r) (hEm : 0 < Em)
    (hem : 0 < em) (hne : 1 - nu ≠ 0) (hne1 : 1 - nu ^ 2 ≠ 0)
    (emu : mu = Em / (2 * (1 + nu))) (ep : p = Em * em / (1 - nu)) (eAc : Ac = p / (4 * mu))
    (euin : uin = Ac * r) (eusin : usin = 2 * (1 - nu) * uin) :
    Em / (1 - nu ^ 2) * (deriv (fun r ↦ 2 * (1 - nu) * (Em * em / (1 - nu) / (4 * (Em / (2 * (1 + nu)))) * r)) r - em + nu * (usin / r - em)) = nu * Em * em / (1 - nu) := by
  subst eusin euin eAc ep emu
  have hder : HasDerivAt (fun r ↦ 2 * (1 - nu) * (Em * em / (1 - nu) / (4 * (Em / (2 * (1 + nu)))) * r)) _ r :=
    ((hasDerivAt_id' _).const_mul (Em * em / (1 - nu) / (4 * (Em / (2 * (1 + nu)))))).const_mul (2 * (1 - nu))
  rw [hder.deriv]
  field_simp
  ring

/-- On the axis, z times the derivative of fzz with respect to z, that is z·∂³φ/∂z³, equals p·tax·(1−tax²). -/
theorem depth_times_third_derivative_of_potential_on_axis (nu z a Em em p tax : ℝ) (hnu : 0 < nu) (hz : 0 < z) (ha : 0 < a) (hEm : 0 < Em)
    (hem : 0 < em) (hne : 1 - nu ≠ 0) (ep : p = Em * em / (1 - nu))
    (etax : tax = z / √(a ^ 2 + z ^ 2)) :
    z * deriv (fun z ↦ (-(Em * em / (1 - nu))) * (1 - z / √(a ^ 2 + z ^ 2))) z = p * tax * (1 - tax ^ 2) := by
  subst etax ep
  have hder : HasDerivAt (fun z ↦ (-(Em * em / (1 - nu))) * (1 - z / √(a ^ 2 + z ^ 2))) _ z :=
    (((hasDerivAt_id' _).fun_div ((((hasDerivAt_id' _).fun_pow 2).const_add (a ^ 2)).sqrt (by positivity)) (by positivity)).const_sub 1).const_mul (-(Em * em / (1 - nu)))
  rw [hder.deriv]
  field_simp
  ring

/-- On the axis, the deep radial stress −p/2 plus the correction −(1+2·nu)·fzz/2 − (z/2)·∂fzz/∂z equals p·[nu − (1+nu)·tax + tax³/2]. -/
theorem radial_stress_on_axis (nu z a Em em p tax fzz : ℝ) (hnu : 0 < nu) (hz : 0 < z) (ha : 0 < a) (hEm : 0 < Em)
    (hem : 0 < em) (hne : 1 - nu ≠ 0) (ep : p = Em * em / (1 - nu))
    (etax : tax = z / √(a ^ 2 + z ^ 2)) (efzz : fzz = (-p) * (1 - tax)) :
    (-p) / 2 - (1 + 2 * nu) * fzz / 2 - z * deriv (fun z ↦ (-(Em * em / (1 - nu))) * (1 - z / √(a ^ 2 + z ^ 2))) z / 2 = p * (nu - (1 + nu) * tax + tax ^ 3 / 2) := by
  subst efzz etax ep
  have hder : HasDerivAt (fun z ↦ (-(Em * em / (1 - nu))) * (1 - z / √(a ^ 2 + z ^ 2))) _ z :=
    (((hasDerivAt_id' _).fun_div ((((hasDerivAt_id' _).fun_pow 2).const_add (a ^ 2)).sqrt (by positivity)) (by positivity)).const_sub 1).const_mul (-(Em * em / (1 - nu)))
  rw [hder.deriv]
  field_simp
  ring

/-- On the axis, the deep axial stress −p plus the correction −fzz + z·∂fzz/∂z equals −p·tax³. -/
theorem axial_stress_on_axis (nu z a Em em p tax fzz : ℝ) (hnu : 0 < nu) (hz : 0 < z) (ha : 0 < a) (hEm : 0 < Em)
    (hem : 0 < em) (hne : 1 - nu ≠ 0) (ep : p = Em * em / (1 - nu))
    (etax : tax = z / √(a ^ 2 + z ^ 2)) (efzz : fzz = (-p) * (1 - tax)) :
    (-p) - fzz + z * deriv (fun z ↦ (-(Em * em / (1 - nu))) * (1 - z / √(a ^ 2 + z ^ 2))) z = (-p) * tax ^ 3 := by
  subst efzz etax ep
  have hder : HasDerivAt (fun z ↦ (-(Em * em / (1 - nu))) * (1 - z / √(a ^ 2 + z ^ 2))) _ z :=
    (((hasDerivAt_id' _).fun_div ((((hasDerivAt_id' _).fun_pow 2).const_add (a ^ 2)).sqrt (by positivity)) (by positivity)).const_sub 1).const_mul (-(Em * em / (1 - nu)))
  rw [hder.deriv]
  field_simp
  ring

end StressesOfAMisfittingViaAt
